import Mathlib

/-!
# Collection probabilities and saturation flux in a two-site germanium junction

The p-type base of a germanium junction is modelled as two sites: site 1 borders the depletion layer and site 2 lies behind it. Fluxes removing electrons from a site are proportional to its electron density, detailed balance holds, and the junction is an electron reservoir.

Ks is the one-way equilibrium electron flux between the junction and site 1, and Hs is that between the sites. S1s and S2s are the sites' total loss coefficients: their equilibrium recombination fluxes, including light emission through the front. All four are positive. Ds = (Ks + Hs + S1s)(Hs + S2s) − Hs² is the determinant of the steady-state rate equations. Their solution, taken as given, yields the probabilities f1s = Ks(Hs + S2s)/Ds and f2s = Ks·Hs/Ds that an electron generated on site 1 or 2 is collected at short circuit. Ks(1 − f1s) is the saturation flux (saturation current density per elementary charge).
-/

open Real

namespace CollectionProbabilitiesAndSaturationFluxIn

/-- The ratio of the collection probability of site 1 to that of site 2 is 1 + S2s/Hs. -/
theorem collection_probability_ratio (Ks Hs S1s S2s Ds f1s f2s : ℝ) (hKs : 0 < Ks) (hHs : 0 < Hs) (hS1s : 0 < S1s)
    (hS2s : 0 < S2s) (hne : Ds ≠ 0) (hne1 : f2s ≠ 0)
    (eDs : Ds = (Ks + Hs + S1s) * (Hs + S2s) - Hs ^ 2) (ef1s : f1s = Ks * (Hs + S2s) / Ds)
    (ef2s : f2s = Ks * Hs / Ds) :
    f1s / f2s = 1 + S2s / Hs := by
  subst ef2s ef1s eDs
  grind

/-- The saturation flux Ks(1 − f1s) equals the sum of the two sites' loss coefficients, each weighted by that site's collection probability. -/
theorem saturation_flux_eq_collection_weighted_losses (Ks Hs S1s S2s Ds f1s f2s : ℝ) (hKs : 0 < Ks) (hHs : 0 < Hs) (hS1s : 0 < S1s)
    (hS2s : 0 < S2s) (hne : Ds ≠ 0) (eDs : Ds = (Ks + Hs + S1s) * (Hs + S2s) - Hs ^ 2)
    (ef1s : f1s = Ks * (Hs + S2s) / Ds) (ef2s : f2s = Ks * Hs / Ds) :
    Ks * (1 - f1s) = f1s * S1s + f2s * S2s := by
  subst ef2s ef1s eDs
  grind

end CollectionProbabilitiesAndSaturationFluxIn
